import Mathlib

/-!
# Atomic density of a relaxed two-species layer

A flat layer of fixed lateral area contains atoms of two species. Each atom takes up a fixed volume, 1/n1 for species 1 and 1/n2 for species 2, and the volume of the relaxed layer is the sum of the volumes of its atoms. Thus n1 and n2 are the atomic densities (atoms per volume) of the pure species. The numbers of atoms per unit lateral area are a1 and a2, and c1 and c2 are the atomic fractions. The layer's thickness is a1/n1 + a2/n2, and its atomic density is (a1 + a2) divided by this thickness.

Where x appears, species 1 is a host with fixed a1, and x is the retained dose of species 2: the number of its atoms per unit area added to the initially pure host. It takes the place of a2.
-/

open Real

namespace AtomicDensityOfARelaxedTwo

/-- The mean of the pure densities weighted with the atomic fractions, minus the atomic density of the relaxed layer, equals c1 c2 (n1 − n2)² / (c1 n2 + c2 n1). -/
theorem fraction_weighted_density_sub_layer_density (a1 a2 n1 n2 c1 c2 : ℝ) (ha1 : 0 < a1) (ha2 : 0 < a2) (hn1 : 0 < n1) (hn2 : 0 < n2)
    (ec1 : c1 = a1 / (a1 + a2)) (ec2 : c2 = a2 / (a1 + a2)) :
    c1 * n1 + c2 * n2 - 1 / (c1 / n1 + c2 / n2) = c1 * c2 * (n1 - n2) ^ 2 / (c1 * n2 + c2 * n1) := by
  subst ec2 ec1
  field_simp
  ring

/-- The derivative of the relaxed layer's atomic density with respect to the retained dose x is one minus the ratio of this density to the pure density n2 of the added species, divided by the layer's thickness. -/
theorem deriv_layer_density_wrt_retained_dose (a1 n1 n2 x : ℝ) (ha1 : 0 < a1) (hn1 : 0 < n1) (hn2 : 0 < n2) (hx : 0 < x) :
    deriv (fun x ↦ (a1 + x) / (a1 / n1 + x / n2)) x = (1 - (a1 + x) / (a1 / n1 + x / n2) / n2) / (a1 / n1 + x / n2) := by
  have hder : HasDerivAt (fun x ↦ (a1 + x) / (a1 / n1 + x / n2)) _ x :=
    ((hasDerivAt_id' _).const_add a1).fun_div (((hasDerivAt_id' _).div_const n2).const_add (a1 / n1)) (by positivity)
  rw [hder.deriv]
  field_simp

/-- The relaxed layer's atomic density exceeds the pure density n2 of the added species by a1 (1 − n2/n1) divided by the layer's thickness, where a negative value means that it is lower. -/
theorem layer_density_sub_added_species_density (a1 n1 n2 x : ℝ) (ha1 : 0 < a1) (hn1 : 0 < n1) (hn2 : 0 < n2) (hx : 0 < x) :
    (a1 + x) / (a1 / n1 + x / n2) - n2 = a1 * (1 - n2 / n1) / (a1 / n1 + x / n2) := by
  field_simp
  ring

end AtomicDensityOfARelaxedTwo
